import Mathlib

/-!
# Phase derivatives of a laser-driven electron's displacement and velocity in high-harmonic generation

In the classical model of high-harmonic generation, an electron of charge −e and mass m is freed at rest and then moves nonrelativistically in the laser field alone. The field E cos(ωt) points along x, is uniform in space and has constant amplitude; its magnetic force is neglected.

The symbol p0 is the phase ωt at the electron's birth, and p1 is the phase at which its motion is evaluated (the return phase, if it comes back to its ion). The theorems take both to be positive. Integrating Newton's law gives the velocity along x at p1 as sin p0 − sin p1, called vx, in units of aω, where a = eE/(mω²) is the quiver amplitude. The displacement from the starting point, in units of a, is cos p1 − cos p0 + (p1 − p0) sin p0. The difference p1 − p0 is the travel phase.
-/

open Real

namespace PhaseDerivativesOfALaserDriven

/-- At fixed p1, the derivative of the scaled displacement with respect to the birth phase p0 is the travel phase p1 − p0 times cos p0. -/
theorem displacement_deriv_birth_phase (p0 p1 : ℝ) (hp0 : 0 < p0) (hp1 : 0 < p1) :
    deriv (fun p0 ↦ cos p1 - cos p0 + (p1 - p0) * sin p0) p0 = (p1 - p0) * cos p0 := by
  have hder : HasDerivAt (fun p0 ↦ cos p1 - cos p0 + (p1 - p0) * sin p0) _ p0 :=
    ((hasDerivAt_id' _).cos.const_sub (cos p1)).fun_add (((hasDerivAt_id' _).const_sub p1).fun_mul (hasDerivAt_id' _).sin)
  rw [hder.deriv]
  ring

/-- At fixed birth phase p0, the derivative of the scaled displacement with respect to the phase p1 is the scaled velocity vx = sin p0 − sin p1. -/
theorem displacement_deriv_return_phase_eq_velocity (p0 p1 vx : ℝ) (hp0 : 0 < p0) (hp1 : 0 < p1) (evx : vx = sin p0 - sin p1) :
    deriv (fun p1 ↦ cos p1 - cos p0 + (p1 - p0) * sin p0) p1 = vx := by
  subst evx
  have hder : HasDerivAt (fun p1 ↦ cos p1 - cos p0 + (p1 - p0) * sin p0) _ p1 :=
    ((hasDerivAt_id' _).cos.sub_const (cos p0)).fun_add (((hasDerivAt_id' _).sub_const p0).mul_const (sin p0))
  rw [hder.deriv]
  ring

/-- At fixed p1, the derivative of the scaled velocity with respect to the birth phase p0 is cos p0. -/
theorem velocity_deriv_birth_phase (p0 p1 : ℝ) (hp0 : 0 < p0) (hp1 : 0 < p1) :
    deriv (fun p0 ↦ sin p0 - sin p1) p0 = cos p0 := by
  have hder : HasDerivAt (fun p0 ↦ sin p0 - sin p1) _ p0 :=
    (hasDerivAt_id' _).sin.sub_const (sin p1)
  rw [hder.deriv]
  ring

/-- At fixed birth phase p0, the derivative of the scaled velocity with respect to the phase p1 is −cos p1. -/
theorem velocity_deriv_return_phase (p0 p1 : ℝ) (hp0 : 0 < p0) (hp1 : 0 < p1) :
    deriv (fun p1 ↦ sin p0 - sin p1) p1 = -cos p1 := by
  have hder : HasDerivAt (fun p1 ↦ sin p0 - sin p1) _ p1 :=
    (hasDerivAt_id' _).sin.const_sub (sin p0)
  rw [hder.deriv]
  ring

end PhaseDerivativesOfALaserDriven
